import Mathlib

/-!
# Mean flip-flop regeneration rate

A flip-flop consists of two latches, a master and a slave. The master is closed while the clock is high, and the slave is closed while the clock is low. Each closed latch is taken to stay in the linear range about its balance point, where its deviation from balance grows exponentially in time. The time constant of this growth is ta for the master and tb for the slave. The fraction of the clock period during which the clock is high is p. The mean regeneration rate over one period is then p/ta + (1 − p)/tb, and the mean time constant, with the same weights, is p·ta + (1 − p)·tb.
-/

open Real

namespace MeanFlipFlopRegenerationRate

/-- The mean time constant times the mean regeneration rate equals 1 plus p(1 − p) times the squared difference of the two time constants divided by their product. -/
theorem mean_time_constant_mul_mean_rate (ta tb p : ℝ) (hta : 0 < ta) (htb : 0 < tb) (hp : 0 < p) :
    (p * ta + (1 - p) * tb) * (p / ta + (1 - p) / tb) = 1 + p * (1 - p) * (ta - tb) ^ 2 / (ta * tb) := by
  field_simp
  ring

/-- The derivative of the mean regeneration rate with respect to the high fraction p, at fixed time constants, is the master's rate 1/ta minus the slave's rate 1/tb. -/
theorem deriv_mean_rate_wrt_high_fraction (ta tb p : ℝ) (hta : 0 < ta) (htb : 0 < tb) (hp : 0 < p) :
    deriv (fun p ↦ p / ta + (1 - p) / tb) p = 1 / ta - 1 / tb := by
  have hder : HasDerivAt (fun p ↦ p / ta + (1 - p) / tb) _ p :=
    ((hasDerivAt_id' _).div_const ta).fun_add (((hasDerivAt_id' _).const_sub 1).div_const tb)
  rw [hder.deriv]
  ring

end MeanFlipFlopRegenerationRate
